import Mathlib

/-!
# Boundary conditions of the Laplace-transformed hydrogen depletion in a silicon nitride film

A SiN:H film of thickness h holds hydrogen at concentration c, initially uniform at c₀, with constant diffusivity D. The free face releases a flux kc into hydrogen-free surroundings, with constant release velocity k. The substrate face is sealed. The variable x is the depth divided by h, so x = 0 is the free face and x = 1 the sealed face. Bs is the Biot number kh/D. The depletion u = 1 − c/c₀ is Laplace-transformed in the reduced time Dt/h², where t is time, and the Laplace variable is q². Both q and Bs are positive. The theorems check the two boundary conditions for the transformed depletion profile

ũ(x) = cosh(q(1 − x)) / [q²(cosh q + q sinh q / Bs)].

Derivatives are taken with respect to x.
-/

open Real

namespace BoundaryConditionsOfTheLaplaceTransformed

/-- At the free face x = 0, the transformed depletion satisfies the surface release condition −dũ/dx = Bs (1/q² − ũ). -/
theorem transformed_depletion_satisfies_release_condition_at_free_face (q Bs : ℝ) (hq : 0 < q) (hBs : 0 < Bs) :
    -deriv (fun x ↦ cosh (q * (1 - x)) / (q ^ 2 * (cosh q + q * sinh q / Bs))) 0 = Bs * (1 / q ^ 2 - cosh (q * (1 - 0)) / (q ^ 2 * (cosh q + q * sinh q / Bs))) := by
  have hder : HasDerivAt (fun x ↦ cosh (q * (1 - x)) / (q ^ 2 * (cosh q + q * sinh q / Bs))) _ 0 :=
    (((hasDerivAt_id' _).const_sub 1).const_mul q).cosh.div_const (q ^ 2 * (cosh q + q * sinh q / Bs))
  rw [hder.deriv]
  field_simp
  ring

/-- At the sealed face x = 1, the transformed depletion satisfies the no-flux condition dũ/dx = 0, written here as dũ/dx + 1 = 1. -/
theorem transformed_depletion_has_zero_gradient_at_sealed_face (q Bs : ℝ) (hq : 0 < q) (hBs : 0 < Bs) :
    deriv (fun x ↦ cosh (q * (1 - x)) / (q ^ 2 * (cosh q + q * sinh q / Bs))) 1 + 1 = 1 := by
  have hder : HasDerivAt (fun x ↦ cosh (q * (1 - x)) / (q ^ 2 * (cosh q + q * sinh q / Bs))) _ 1 :=
    (((hasDerivAt_id' _).const_sub 1).const_mul q).cosh.div_const (q ^ 2 * (cosh q + q * sinh q / Bs))
  rw [hder.deriv]
  norm_num

end BoundaryConditionsOfTheLaplaceTransformed
